import Mathlib

/-!
# Shift and nutation frequency of the three-quantum spin resonance in a linearly polarised field

An isolated spin 1/2 without relaxation has Larmor angular frequency w0 = |γ|B₀ and is driven by a transverse field 2B₁cos(w·t). Here γ is the gyromagnetic ratio, w1 = |γ|B₁ and b = w1/2 ≪ w. Resonances lie near w0 = (2p+1)·w, for integer p ≥ 1; their shift is (2p+1)·w − w0 at the centre. Floquet theory gives a chain of sites k (quanta absorbed from the lower level) with neighbour coupling b. A path's weight is a factor b per step, divided by one energy denominator per intermediate visit. The shift is −2 times the summed weights of closed paths at site 0. For three quanta (p = 1), this expansion gives leading shift 3·w1²/(8w), fourth-order shift 9·w1⁴/(512w³), and leading nutation frequency w1³/(16w²), also the line's half width in w0. The theorems check algebraic steps, taking the path expansion as given.
-/

open Real

namespace ShiftAndNutationFrequencyOfThe

/-- The paths 0 → 1 → 0 and 0 → −1 → 0 have leading weights −b²/(2p·w) and −b²/(2(p+1)·w). With b = w1/2, −2 times their sum equals (2p+1)·w1²/(4p(p+1)·w), the leading shift of the (2p+1)-quantum resonance. -/
theorem leading_shift_from_two_step_paths (w w1 p : ℝ) (hw : 0 < w) (hw1 : 0 < w1) (hp : 0 < p) :
    2 * ((w1 / 2) ^ 2 / (2 * p * w) + (w1 / 2) ^ 2 / (2 * (p + 1) * w)) = (2 * p + 1) * w1 ^ 2 / (4 * p * (p + 1) * w) := by
  field_simp
  ring

/-- At w = w0/3, the leading three-quantum nutation frequency w1³/(16w²) equals 9·w1³/(16·w0²). -/
theorem nutation_frequency_in_terms_of_larmor_frequency (w0 w1 : ℝ) (hw0 : 0 < w0) (hw1 : 0 < w1) :
    w1 ^ 3 / (16 * (w0 / 3) ^ 2) = 9 * w1 ^ 3 / (16 * w0 ^ 2) := by
  ring

/-- For three quanta, the closed paths 0 → 1 → 2 → 1 → 0 and 0 → −1 → −2 → −1 → 0 have leading denominators −2w, 2w, −2w and −4w, −2w, −4w. Their weights add up to 3b⁴/(32w³). -/
theorem sum_of_four_step_closed_path_weights (b w : ℝ) (hb : 0 < b) (hw : 0 < w) (hne : (-2) * w * (2 * w) * ((-2) * w) ≠ 0)
    (hne1 : (-4) * w * ((-2) * w) * ((-4) * w) ≠ 0) :
    b ^ 4 / ((-2) * w * (2 * w) * ((-2) * w)) + b ^ 4 / ((-4) * w * ((-2) * w) * ((-4) * w)) = 3 * b ^ 4 / (32 * w ^ 3) := by
  ring

/-- With b = w1/2, the fourth-order term 9b⁴/(32w³) of the three-quantum shift equals 9·w1⁴/(512w³). -/
theorem fourth_order_shift_in_terms_of_drive_strength (w w1 : ℝ) (hw : 0 < w) (hw1 : 0 < w1) :
    9 * (w1 / 2) ^ 4 / (32 * w ^ 3) = 9 * w1 ^ 4 / (512 * w ^ 3) := by
  ring

/-- The leading three-quantum shift 3·w1²/(8w), divided by the leading half width w1³/(16w²), equals 6w/w1. -/
theorem ratio_of_leading_shift_to_half_width (w w1 : ℝ) (hw : 0 < w) (hw1 : 0 < w1) :
    3 * w1 ^ 2 / (8 * w) / (w1 ^ 3 / (16 * w ^ 2)) = 6 * w / w1 := by
  field_simp
  ring

/-- The fourth-order term 9·w1⁴/(512w³) of the three-quantum shift, divided by the leading half width w1³/(16w²), equals 9·w1/(32w). -/
theorem ratio_of_fourth_order_shift_to_half_width (w w1 : ℝ) (hw : 0 < w) (hw1 : 0 < w1) :
    9 * w1 ^ 4 / (512 * w ^ 3) / (w1 ^ 3 / (16 * w ^ 2)) = 9 * w1 / (32 * w) := by
  field_simp
  ring

end ShiftAndNutationFrequencyOfThe
